import Mathlib

/-!
# Minimum time for growing silicon oxide without oxidising a nearby metal

Steam oxidises bare silicon by the Deal–Grove law dx/dt = b·p_w/(A + 2x), with oxide thickness x, steam pressure p_w, and constants b and A (a length) at fixed temperature T. The gas is an ideal H₂O/H₂ mixture at constant total pressure P. A nearby metal stays unoxidised while the H₂O/H₂ pressure ratio r is below the threshold Rc = exp(g/RT). Here g is the standard free energy of the metal's oxidation by steam per mole of H₂O, and R is the gas constant.

At constant r, growth takes (x² + Ax)(1 + 1/r)/(bP), so metal-safe growth takes longer than t_min = (x² + Ax)(1 + 1/Rc)/(bP). The theorems concern the thickness factor x² + Ax and the gas factor 1 + 1/Rc of this bound. In them, s = r/Rc, and q = δ/RT, where δ is a decrease in g.
-/

open Real

namespace MinimumTimeForGrowingSiliconOxide

/-- For positive x and A, the local exponent of the thickness factor with respect to the oxide thickness, x · d ln(x² + Ax)/dx, equals (A + 2x)/(A + x). -/
theorem local_exponent_of_thickness_factor (x A : ℝ) (hx : 0 < x) (hA : 0 < A) :
    x * deriv (fun x ↦ log (x ^ 2 + A * x)) x = (A + 2 * x) / (A + x) := by
  have hder : HasDerivAt (fun x ↦ log (x ^ 2 + A * x)) _ x :=
    (((hasDerivAt_id' _).fun_pow 2).fun_add ((hasDerivAt_id' _).const_mul A)).log (by positivity)
  rw [hder.deriv]
  field_simp
  ring

/-- For positive Rc, the local exponent of the gas factor with respect to the metal's threshold, Rc · d ln(1 + 1/Rc)/dRc, equals −1/(1 + Rc). -/
theorem local_exponent_of_gas_factor (Rc : ℝ) (hRc : 0 < Rc) :
    Rc * deriv (fun Rc ↦ log (1 + 1 / Rc)) Rc = (-1) / (1 + Rc) := by
  have hder : HasDerivAt (fun Rc ↦ log (1 + 1 / Rc)) _ Rc :=
    (((hasDerivAt_const _ 1).fun_div (hasDerivAt_id' _) (by positivity)).const_add 1).log (by positivity)
  rw [hder.deriv]
  field_simp
  ring

/-- Lowering the threshold from Rc to Rc·exp(−q), with q = δ/RT > 0, multiplies the gas factor by (Rc + exp q)/(1 + Rc). -/
theorem gas_factor_ratio_for_lowered_free_energy (Rc q : ℝ) (hRc : 0 < Rc) (hq : 0 < q) :
    (1 + exp q / Rc) / (1 + 1 / Rc) = (Rc + exp q) / (1 + Rc) := by
  field_simp
  ring

/-- For positive s and Rc, the gas factor at the constant H₂O/H₂ ratio s·Rc, divided by the gas factor at the threshold Rc, equals 1 + (1 − s)/(s(1 + Rc)). -/
theorem gas_factor_ratio_with_safety_margin (Rc s : ℝ) (hRc : 0 < Rc) (hs : 0 < s) :
    (1 + 1 / (s * Rc)) / (1 + 1 / Rc) = 1 + (1 - s) / (s * (1 + Rc)) := by
  field_simp
  ring

end MinimumTimeForGrowingSiliconOxide
